import Mathlib

/-!
# Buckling of a clamped-clamped beam under compressive strain

A uniform, linearly elastic, initially straight beam of rectangular cross-section is clamped between rigid anchors a distance L apart. It bends in the direction of its thickness th, with small slopes and no side load. Held straight, it carries the compressive strain ee, counted positive in compression. For a deflection w(x), s = (1/(2L)) ∫₀ᴸ w′² dx is the fraction of extra length taken up by the bow. The threshold strain for buckling is ec = π²th²/(3L²), and above it the midpoint deflection has the magnitude (2L/π)√(ee − ec). In the balance of moments, y = (L/2)√(P/(EI)), where P is the compressive force, E the elastic modulus and I the second moment of area. With A the area of the cross-section, the elastic energy divided by EAL is at least ec·s + (ee − s)²/2.
-/

open Real

namespace BucklingOfAClampedClampedBeam

/-- The factor sin y − y cos y of the determinant for the clamped beam has the derivative y sin y with respect to y, for positive y. -/
theorem deriv_clamped_buckling_factor (y : ℝ) (hy : 0 < y) :
    deriv (fun y ↦ sin y - y * cos y) y = y * sin y := by
  have hder : HasDerivAt (fun y ↦ sin y - y * cos y) _ y :=
    (hasDerivAt_id' _).sin.fun_sub ((hasDerivAt_id' _).fun_mul (hasDerivAt_id' _).cos)
  rw [hder.deriv]
  ring

/-- The lower bound on the scaled elastic energy, ec·s + (ee − s)²/2, equals half the square of s − (ee − ec) plus terms that do not depend on s. -/
theorem energy_bound_complete_square (s ee ec : ℝ) (hs : 0 < s) (hee : 0 < ee) (hec : 0 < ec) :
    ec * s + (ee - s) ^ 2 / 2 = (s - (ee - ec)) ^ 2 / 2 + ee * ec - ec ^ 2 / 2 := by
  ring

/-- The squared midpoint deflection of the buckled beam, (2L/π)²(ee − ec) with ec written out, equals a linear expression in L² with slope 4ee/π² and intercept −4th²/3. -/
theorem sq_midpoint_deflection_linear_in_sq_length (L ee th : ℝ) (hL : 0 < L) (hee : 0 < ee) (hth : 0 < th) :
    (2 * L / π) ^ 2 * (ee - π ^ 2 * th ^ 2 / (3 * L ^ 2)) = 4 * ee * L ^ 2 / π ^ 2 - 4 * th ^ 2 / 3 := by
  field_simp
  ring

end BucklingOfAClampedClampedBeam
